import Mathlib

/-!
# Energy and voltage of a coaxial capacitor at its field limit

A metal pillar of radius a stands on the axis of a cylindrical plate of fixed inner radius b, with a dielectric filling the gap. The field is that of an infinitely long coaxial pair, the permittivity ε is constant, and the field magnitude may nowhere exceed Ef. The sustainable voltage, at which the field at the pillar surface equals Ef, is Ef·a·ln(b/a). The energy stored per unit length at this voltage is π·ε·Ef²·b²·x²·ln(1/x), where x = a/b is the ratio of the radii. This energy is greatest at the pillar radius b/√e. The symbol d is the relative excess of the pillar radius over that value, so that a = (1 + d)·b/√e. In the theorems, log is the natural logarithm.
-/

open Real

namespace EnergyAndVoltageOfACoaxial

/-- The stored energy at the field limit, divided by π·ε·Ef²·b², is x²·ln(1/x). Its derivative with respect to the radius ratio x is x·(2·ln(1/x) − 1). -/
theorem deriv_scaled_energy_wrt_radius_ratio (x : ℝ) (hx : 0 < x) :
    deriv (fun x ↦ x ^ 2 * log (1 / x)) x = x * (2 * log (1 / x) - 1) := by
  have hder : HasDerivAt (fun x ↦ x ^ 2 * log (1 / x)) _ x :=
    ((hasDerivAt_id' _).fun_pow 2).fun_mul (((hasDerivAt_const _ 1).fun_div (hasDerivAt_id' _) (by positivity)).log (by positivity))
  rw [hder.deriv]
  field_simp
  ring

/-- The derivative of the sustainable voltage with respect to the pillar radius, at fixed plate radius and field limit, is Ef·(ln(b/a) − 1). -/
theorem deriv_sustainable_voltage_wrt_pillar_radius (a b Ef : ℝ) (ha : 0 < a) (hb : 0 < b) (hEf : 0 < Ef) :
    deriv (fun a ↦ Ef * a * log (b / a)) a = Ef * (log (b / a) - 1) := by
  have hder : HasDerivAt (fun a ↦ Ef * a * log (b / a)) _ a :=
    ((hasDerivAt_id' _).const_mul Ef).fun_mul (((hasDerivAt_const _ b).fun_div (hasDerivAt_id' _) (by positivity)).log (by positivity))
  rw [hder.deriv]
  field_simp
  ring

/-- For a small change of the pillar radius, the ratio of the relative change of the sustainable voltage to the relative change of the radius is 1 − 1/ln(b/a). -/
theorem relative_change_of_sustainable_voltage (a b : ℝ) (ha : 0 < a) (hb : 0 < b) (hne : a * log (b / a) ≠ 0) (hne1 : log (b / a) ≠ 0) :
    a * deriv (fun a ↦ a * log (b / a)) a / (a * log (b / a)) = 1 - 1 / log (b / a) := by
  have hder : HasDerivAt (fun a ↦ a * log (b / a)) _ a :=
    (hasDerivAt_id' _).fun_mul (((hasDerivAt_const _ b).fun_div (hasDerivAt_id' _) (by positivity)).log (by positivity))
  rw [hder.deriv]
  field_simp
  ring

/-- For a pillar thicker than the one of greatest energy, the stored energy at the field limit is the fraction (1 + d)²·(1 − 2·ln(1 + d)) of its maximum. The derivative of this fraction with respect to d is −4·(1 + d)·ln(1 + d). -/
theorem deriv_energy_fraction_wrt_radius_excess (d : ℝ) (hd : 0 < d) :
    deriv (fun d ↦ (1 + d) ^ 2 * (1 - 2 * log (1 + d))) d = (-4) * (1 + d) * log (1 + d) := by
  have hder : HasDerivAt (fun d ↦ (1 + d) ^ 2 * (1 - 2 * log (1 + d))) _ d :=
    (((hasDerivAt_id' _).const_add 1).fun_pow 2).fun_mul (((((hasDerivAt_id' _).const_add 1).log (by positivity)).const_mul 2).const_sub 1)
  rw [hder.deriv]
  field_simp
  ring

end EnergyAndVoltageOfACoaxial
